import Mathlib

/-!
# Acid loss from a two-node resist film above a capturing dielectric

A chemically amplified resist lies on a dielectric that immediately and irreversibly captures every acid molecule reaching the interface. The film is reduced to two nodes at heights a and 2a above this sink. Acid hops between neighbouring positions at the rate k = D/a², where D is its diffusion constant. There is no exchange above the upper node, and acid is neither produced nor lost elsewhere. Both nodes start with the same acid concentration h₀.

The symbol tt is the dimensionless time k·t, with t the bake time. h1 and h2 are the acid concentrations at the lower and upper node at that time, each divided by h₀. Both are given as explicit sums of two decaying exponentials in tt.
-/

open Real

namespace AcidLossFromATwoNode

/-- The two-exponential expression for the acid at the lower node satisfies that node's rate equation: its derivative with respect to tt is h2 − 2·h1. -/
theorem lower_node_acid_satisfies_rate_equation (tt h1 h2 : ℝ) (htt : 0 < tt)
    (eh1 : h1 = (5 + √5) / 10 * exp ((-(3 - √5)) * tt / 2) + (5 - √5) / 10 * exp ((-(3 + √5)) * tt / 2))
    (eh2 : h2 = (5 + 3 * √5) / 10 * exp ((-(3 - √5)) * tt / 2) + (5 - 3 * √5) / 10 * exp ((-(3 + √5)) * tt / 2)) :
    deriv (fun tt ↦ (5 + √5) / 10 * exp ((-(3 - √5)) * tt / 2) + (5 - √5) / 10 * exp ((-(3 + √5)) * tt / 2)) tt = h2 - 2 * h1 := by
  subst eh2 eh1
  have hder : HasDerivAt (fun tt ↦ (5 + √5) / 10 * exp ((-(3 - √5)) * tt / 2) + (5 - √5) / 10 * exp ((-(3 + √5)) * tt / 2)) _ tt :=
    ((((hasDerivAt_id' _).const_mul (-(3 - √5))).div_const 2).exp.const_mul ((5 + √5) / 10)).fun_add ((((hasDerivAt_id' _).const_mul (-(3 + √5))).div_const 2).exp.const_mul ((5 - √5) / 10))
  rw [hder.deriv]
  grind

/-- The two-exponential expression for the acid at the upper node satisfies that node's rate equation: its derivative with respect to tt is h1 − h2. -/
theorem upper_node_acid_satisfies_rate_equation (tt h1 h2 : ℝ) (htt : 0 < tt)
    (eh1 : h1 = (5 + √5) / 10 * exp ((-(3 - √5)) * tt / 2) + (5 - √5) / 10 * exp ((-(3 + √5)) * tt / 2))
    (eh2 : h2 = (5 + 3 * √5) / 10 * exp ((-(3 - √5)) * tt / 2) + (5 - 3 * √5) / 10 * exp ((-(3 + √5)) * tt / 2)) :
    deriv (fun tt ↦ (5 + 3 * √5) / 10 * exp ((-(3 - √5)) * tt / 2) + (5 - 3 * √5) / 10 * exp ((-(3 + √5)) * tt / 2)) tt = h1 - h2 := by
  subst eh2 eh1
  have hder : HasDerivAt (fun tt ↦ (5 + 3 * √5) / 10 * exp ((-(3 - √5)) * tt / 2) + (5 - 3 * √5) / 10 * exp ((-(3 + √5)) * tt / 2)) _ tt :=
    ((((hasDerivAt_id' _).const_mul (-(3 - √5))).div_const 2).exp.const_mul ((5 + 3 * √5) / 10)).fun_add ((((hasDerivAt_id' _).const_mul (-(3 + √5))).div_const 2).exp.const_mul ((5 - 3 * √5) / 10))
  rw [hder.deriv]
  grind

end AcidLossFromATwoNode
